import Mathlib

/-!
# The pole-counting equation of finite rotation groups

Let G be a finite group of N rotations of three-dimensional space about a common origin. A pole is a point of the unit sphere fixed by a rotation in G other than the identity; each such rotation has two poles. The poles fall into orbits, and the stabiliser order nᵢ is the number of elements of G fixing a pole of the i-th orbit. Counting pairs of a non-identity rotation and one of its poles in two ways gives the pole-counting equation 2(1 − 1/N) = Σᵢ (1 − 1/nᵢ).

The theorems check algebraically that three families of values satisfy this equation. The symbol n, treated as a positive real number, is the common stabiliser order of both orbits in the case (n, n), and the stabiliser order of the third orbit in the cases (2, 2, n) and (2, 3, n).
-/

open Real

namespace ThePoleCountingEquationOfFinite

/-- In the cyclic case, two orbits with stabiliser orders (n, n) and group order N = n satisfy the pole-counting equation. -/
theorem cyclic_orders_satisfy_pole_equation (n : ℝ) (hn : 0 < n) :
    2 * (1 - 1 / n) = 1 - 1 / n + (1 - 1 / n) := by
  ring

/-- In the dihedral case, three orbits with stabiliser orders (2, 2, n) and group order N = 2n satisfy the pole-counting equation. -/
theorem dihedral_orders_satisfy_pole_equation (n : ℝ) (hn : 0 < n) :
    2 * (1 - 1 / (2 * n)) = 1 - 1 / 2 + (1 - 1 / 2) + (1 - 1 / n) := by
  ring

/-- For stabiliser orders (2, 3, n), the pole-counting equation holds when the reciprocal group order 1/N is replaced by (6 − n)/(12n). -/
theorem orders_two_three_n_satisfy_pole_equation (n : ℝ) (hn : 0 < n) :
    2 * (1 - (6 - n) / (12 * n)) = 1 - 1 / 2 + (1 - 1 / 3) + (1 - 1 / n) := by
  field_simp
  ring

end ThePoleCountingEquationOfFinite
